import Mathlib

/-!
# Transverse conductivity of a free-electron gas: prefactor and angular integrand

A degenerate free-electron gas responds linearly to a transverse electric field of wave number q and angular frequency ω. The electrons move semiclassically, and collisions conserve their local number and relax their distribution with a constant relaxation time τ. In the low-frequency limit ωτ → 0, the conductivity is e²τ times the prefactor 2πp³/(M(2πH)³) times the integral of (1 − u²)/(1 + a²u²) over u from −1 to 1, where e is the elementary charge.

Here p is the Fermi momentum, M the electron mass and H the reduced Planck constant. The variable u is the cosine of the angle between the electron velocity and the wave vector, and a is qℓ, the wave number times the mean free path ℓ.
-/

open Real

namespace TransverseConductivityOfAFreeElectron

/-- The prefactor 2πp³/(M(2πH)³) equals 3n/(4M), where n = p³/(3π²H³) is the electron density. -/
theorem conductivity_prefactor_eq_three_density_div_four_mass (p M H : ℝ) (hp : 0 < p) (hM : 0 < M) (hH : 0 < H) :
    2 * π * p ^ 3 / (M * (2 * π * H) ^ 3) = 3 * (p ^ 3 / (3 * π ^ 2 * H ^ 3)) / (4 * M) := by
  field_simp
  ring

/-- The angular integrand (1 − u²)/(1 + a²u²) is the sum of the constant −1/a² and the term (1 + 1/a²)/(1 + a²u²). -/
theorem angular_integrand_split (a u : ℝ) (ha : 0 < a) (hne : 1 + a ^ 2 * u ^ 2 ≠ 0) :
    (1 - u ^ 2) / (1 + a ^ 2 * u ^ 2) = (-1) / a ^ 2 + (1 + 1 / a ^ 2) / (1 + a ^ 2 * u ^ 2) := by
  field_simp
  ring

end TransverseConductivityOfAFreeElectron
